import Mathlib

/-!
# An electron freed in a laser field: its kinetic energy and a derivative from the return condition

An electron of charge −ch and mass mass is freed from a fixed ion at time t0, at x = 0 and with zero velocity. The laser field E0 cos(om·t) points along x, is uniform over the electron's path and has the constant peak value E0 and angular frequency om. It supplies the only force on the electron after release; the motion is non-relativistic and the magnetic force is left out. The time t is any later time in the kinetic energy.

For an electron that returns to x = 0, th is half the laser phase elapsed between release and return, in radians. With μ the mean of the release and return phases, the return condition reads cos μ · sin th = −q · sin μ, where q(th) = sin th/th − cos th.
-/

open Real

namespace AnElectronFreedInALaser

/-- The kinetic energy (mass/2)(dx/dt)² on the electron's path x(t) equals 2U_p (sin(om·t) − sin(om·t0))². Here U_p = ch²E0²/(4·mass·om²) is the cycle-averaged kinetic energy of the oscillating part of the motion. -/
theorem kinetic_energy_of_freed_electron (t t0 om E0 mass ch : ℝ) (ht : 0 < t) (ht0 : 0 < t0) (hom : 0 < om) (hE0 : 0 < E0)
    (hmass : 0 < mass) (hch : 0 < ch) :
    mass / 2 * (deriv (fun t ↦ ch * E0 / (mass * om ^ 2) * (cos (om * t) - cos (om * t0) + om * (t - t0) * sin (om * t0))) t) ^ 2 = 2 * ch ^ 2 * E0 ^ 2 / (4 * mass * om ^ 2) * (sin (om * t) - sin (om * t0)) ^ 2 := by
  have hder : HasDerivAt (fun t ↦ ch * E0 / (mass * om ^ 2) * (cos (om * t) - cos (om * t0) + om * (t - t0) * sin (om * t0))) _ t :=
    ((((hasDerivAt_id' _).const_mul om).cos.sub_const (cos (om * t0))).fun_add ((((hasDerivAt_id' _).sub_const t0).const_mul om).mul_const (sin (om * t0)))).const_mul (ch * E0 / (mass * om ^ 2))
  rw [hder.deriv]
  field_simp
  ring

/-- The derivative of q(th) = sin th/th − cos th with respect to th is sin th − (sin th − th·cos th)/th², for th > 0. -/
theorem deriv_of_return_condition_function (th : ℝ) (hth : 0 < th) :
    deriv (fun th ↦ sin th / th - cos th) th = sin th - (sin th - th * cos th) / th ^ 2 := by
  have hder : HasDerivAt (fun th ↦ sin th / th - cos th) _ th :=
    ((hasDerivAt_id' _).sin.fun_div (hasDerivAt_id' _) (by positivity)).fun_sub (hasDerivAt_id' _).cos
  rw [hder.deriv]
  ring

end AnElectronFreedInALaser
